import Mathlib

/-!
# Transconductance and charge in a fully depleted silicon transistor

A long-channel transistor on an undoped, fully depleted silicon film has a front gate and a fixed back gate. Its electrons are non-degenerate and form a thin sheet at the front interface; the drain voltage V_d tends to zero.

The sheet charge per area, in magnitude, is q·n·C_ox·φ_t, where φ_t = k_BT/e, n = 1 + C_b/C_ox, C_ox is the front-oxide capacitance and C_b the series capacitance of film and buried oxide, both per area. The gate voltage, measured from its value at q = 1 in units of n·φ_t, is v = q − 1 + ln q, so dq/dv = q/(1 + q).

The mobility is constant or μ₀/(1 + th·q). For the latter, Ith is the drain current divided by I₁ = μ₀(W/L)n·C_ox·φ_t·V_d, with channel width W and length L; gth is dIth/dv, and rth is gth/Ith.
-/

open Real

namespace TransconductanceAndChargeInAFully

/-- For constant mobility, the ratio of transconductance to drain current, in units of 1/(n·φ_t), is 1/(1 + q). -/
theorem transconductance_to_current_ratio (q : ℝ) (hq : 0 < q) (hne : deriv (fun q ↦ q - 1 + log q) q ≠ 0) :
    deriv (fun q ↦ log q) q / deriv (fun q ↦ q - 1 + log q) q = 1 / (1 + q) := by
  have hder1 : HasDerivAt (fun q ↦ log q) _ q :=
    (hasDerivAt_id' _).log (by positivity)
  have hder2 : HasDerivAt (fun q ↦ q - 1 + log q) _ q :=
    ((hasDerivAt_id' _).sub_const 1).fun_add ((hasDerivAt_id' _).log (by positivity))
  rw [hder1.deriv, hder2.deriv]
  field_simp
  ring

/-- The second derivative of the scaled charge q with respect to the scaled gate voltage v is q/(1 + q)³. -/
theorem second_derivative_of_charge_in_gate_voltage (q : ℝ) (hq : 0 < q) :
    deriv (fun q ↦ q / (1 + q)) q * q / (1 + q) = q / (1 + q) ^ 3 := by
  have hder : HasDerivAt (fun q ↦ q / (1 + q)) _ q :=
    (hasDerivAt_id' _).fun_div ((hasDerivAt_id' _).const_add 1) (by positivity)
  rw [hder.deriv]
  field_simp
  ring

/-- The derivative of the curvature q/(1 + q)³ with respect to the scaled charge q is (1 − 2q)/(1 + q)⁴. -/
theorem charge_derivative_of_curvature (q : ℝ) (hq : 0 < q) :
    deriv (fun q ↦ q / (1 + q) ^ 3) q = (1 - 2 * q) / (1 + q) ^ 4 := by
  have hder : HasDerivAt (fun q ↦ q / (1 + q) ^ 3) _ q :=
    (hasDerivAt_id' _).fun_div (((hasDerivAt_id' _).const_add 1).fun_pow 3) (by positivity)
  rw [hder.deriv]
  field_simp
  ring

/-- For constant mobility, the scaled ratio of transconductance to current, 1/(1 + q), falls with the scaled gate voltage v at the rate q/(1 + q)³. -/
theorem fall_rate_of_transconductance_to_current_ratio (q : ℝ) (hq : 0 < q) :
    (-deriv (fun q ↦ 1 / (1 + q)) q) * q / (1 + q) = q / (1 + q) ^ 3 := by
  have hder : HasDerivAt (fun q ↦ 1 / (1 + q)) _ q :=
    (hasDerivAt_const _ 1).fun_div ((hasDerivAt_id' _).const_add 1) (by positivity)
  rw [hder.deriv]
  field_simp
  ring

/-- With the mobility μ₀/(1 + th·q), the scaled transconductance gth is q/((1 + q)(1 + th·q)²). -/
theorem transconductance_with_charge_dependent_mobility (q th gth : ℝ) (hq : 0 < q) (hth : 0 < th)
    (egth : gth = deriv (fun q ↦ q / (1 + th * q)) q * q / (1 + q)) :
    gth = q / ((1 + q) * (1 + th * q) ^ 2) := by
  subst egth
  have hder : HasDerivAt (fun q ↦ q / (1 + th * q)) _ q :=
    (hasDerivAt_id' _).fun_div (((hasDerivAt_id' _).const_mul th).const_add 1) (by positivity)
  rw [hder.deriv]
  field_simp
  ring

/-- With the mobility μ₀/(1 + th·q), the scaled ratio of transconductance to current, rth, is 1/((1 + q)(1 + th·q)). -/
theorem transconductance_to_current_ratio_with_charge_dependent_mobility (q th Ith gth rth : ℝ) (hq : 0 < q) (hth : 0 < th) (eIth : Ith = q / (1 + th * q))
    (egth : gth = deriv (fun q ↦ q / (1 + th * q)) q * q / (1 + q)) (erth : rth = gth / Ith) :
    rth = 1 / ((1 + q) * (1 + th * q)) := by
  subst erth egth eIth
  have hder : HasDerivAt (fun q ↦ q / (1 + th * q)) _ q :=
    (hasDerivAt_id' _).fun_div (((hasDerivAt_id' _).const_mul th).const_add 1) (by positivity)
  rw [hder.deriv]
  field_simp
  ring

end TransconductanceAndChargeInAFully
